import Mathlib

/-!
# Electric field in the collector layer of an npn transistor at the Kirk effect

The collector layer of an npn transistor extends from the base junction to the subcollector and has width w, permittivity es and a uniform density n of ionised donors. In a steady state without holes, all electrons drift towards the subcollector at the same speed v. Their current density has magnitude j, and q is the elementary charge. The potential ψ rises by u in total, all of it across this layer.

The field strength is F = dψ/dx, where x is the distance from the base junction. Its slope dF/dx is (j/v − q·n)/es, and its value at the base junction is u/w − (j/v − q·n)/es · w/2. Two particular values of j are jk = q·v·(n + 2·es·u/(q·w²)), the critical current density for the Kirk effect, and jlow = q·v·(n − 2·es·u/(q·w²)).
-/

open Real

namespace ElectricFieldInTheCollectorLayer

/-- The field at the base junction plus the slope times the layer width gives the field at the subcollector, u/w + (j/v − q·n)·w/(2·es). -/
theorem field_at_subcollector (w es q v n u j : ℝ) (hw : 0 < w) (hes : 0 < es) (hq : 0 < q) (hv : 0 < v) (hn : 0 < n)
    (hu : 0 < u) (hj : 0 < j) :
    u / w - (j / v - q * n) / es * w / 2 + (j / v - q * n) / es * w = u / w + (j / v - q * n) * w / (2 * es) := by
  ring

/-- At the current density q·v·n, where the electron charge cancels the donor charge, the field at distance x from the base junction is u/w, whatever x is. -/
theorem field_uniform_when_electrons_cancel_donors (x w es q v n u : ℝ) (hx : 0 < x) (hw : 0 < w) (hes : 0 < es) (hq : 0 < q) (hv : 0 < v)
    (hn : 0 < n) (hu : 0 < u) :
    u / w - (q * v * n / v - q * n) / es * w / 2 + (q * v * n / v - q * n) / es * x = u / w := by
  field_simp
  ring

/-- At the critical current density jk, the field is proportional to the distance x from the base junction and equals 2·u·x/w². -/
theorem field_at_critical_current_density (x w es q v n u jk : ℝ) (hx : 0 < x) (hw : 0 < w) (hes : 0 < es) (hq : 0 < q)
    (hv : 0 < v) (hn : 0 < n) (hu : 0 < u)
    (ejk : jk = q * v * (n + 2 * es * u / (q * w ^ 2))) :
    u / w - (jk / v - q * n) / es * w / 2 + (jk / v - q * n) / es * x = 2 * u * x / w ^ 2 := by
  subst ejk
  field_simp
  ring

/-- At the current density jlow, the field is proportional to the distance w − x from the subcollector and equals 2·u·(w − x)/w². -/
theorem field_at_lower_current_density (x w es q v n u jlow : ℝ) (hx : 0 < x) (hw : 0 < w) (hes : 0 < es) (hq : 0 < q)
    (hv : 0 < v) (hn : 0 < n) (hu : 0 < u)
    (ejlow : jlow = q * v * (n - 2 * es * u / (q * w ^ 2))) :
    u / w - (jlow / v - q * n) / es * w / 2 + (jlow / v - q * n) / es * x = 2 * u * (w - x) / w ^ 2 := by
  subst ejlow
  field_simp
  ring

end ElectricFieldInTheCollectorLayer
